import Mathlib

/-!
# Activity coefficients of a metal ion in sodium perchlorate from specific ion interaction theory

A metal ion of charge number z is dissolved with Na⁺ and ClO₄⁻ at molalities mM, mN and mX (in mol/kg). J is the ionic strength. Specific ion interaction theory models the excess Gibbs energy per kilogram of water, in units of RT ln 10, by a Debye–Hückel part with coefficients A and B and by pair terms with interaction coefficients eM (metal ion with ClO₄⁻) and eN (Na⁺ with ClO₄⁻). Its derivative with respect to an ion's molality, the other molalities being fixed, is the decadic logarithm of that ion's activity coefficient. The Debye–Hückel term is A√x/(1 + B√x) at ionic strength x. For Zn²⁺ and H⁺ in the same medium, gM and gH are the decadic logarithms of the activity coefficients, and lam is the shift per unit charge between two single-ion conventions.
-/

open Real

namespace ActivityCoefficientsOfAMetalIon

/-- The derivative of the model's excess Gibbs energy with respect to the molality of the metal ion is −z² times the Debye–Hückel term at ionic strength J, plus eM·mX. -/
theorem deriv_excess_gibbs_energy_wrt_metal_molality (z mM mN mX A B eM eN J : ℝ) (hz : 0 < z) (hmM : 0 < mM) (hmN : 0 < mN) (hmX : 0 < mX)
    (hA : 0 < A) (hB : 0 < B) (heM : 0 < eM) (heN : 0 < eN)
    (eJ : J = (z ^ 2 * mM + mN + mX) / 2) :
    deriv (fun mM ↦ (-4) * A * ((z ^ 2 * mM + mN + mX) / 2 / (2 * B) - √((z ^ 2 * mM + mN + mX) / 2) / B ^ 2 + log (1 + B * √((z ^ 2 * mM + mN + mX) / 2)) / B ^ 3) + eM * mM * mX + eN * mN * mX) mM = (-z ^ 2) * A * √J / (1 + B * √J) + eM * mX := by
  subst eJ
  have hder : HasDerivAt (fun mM ↦ (-4) * A * ((z ^ 2 * mM + mN + mX) / 2 / (2 * B) - √((z ^ 2 * mM + mN + mX) / 2) / B ^ 2 + log (1 + B * √((z ^ 2 * mM + mN + mX) / 2)) / B ^ 3) + eM * mM * mX + eN * mN * mX) _ mM :=
    ((((((((((hasDerivAt_id' _).const_mul (z ^ 2)).add_const mN).add_const mX).div_const 2).div_const (2 * B)).fun_sub (((((((hasDerivAt_id' _).const_mul (z ^ 2)).add_const mN).add_const mX).div_const 2).sqrt (by positivity)).div_const (B ^ 2))).fun_add ((((((((((hasDerivAt_id' _).const_mul (z ^ 2)).add_const mN).add_const mX).div_const 2).sqrt (by positivity)).const_mul B).const_add 1).log (by positivity)).div_const (B ^ 3))).const_mul ((-4) * A)).fun_add (((hasDerivAt_id' _).const_mul eM).mul_const mX)).add_const (eN * mN * mX)
  rw [hder.deriv]
  field_simp
  ring

/-- The derivative of the Debye–Hückel term with respect to the ionic strength x is A/(2√x(1 + B√x)²). -/
theorem deriv_debye_huckel_term_wrt_ionic_strength (x A B : ℝ) (hx : 0 < x) (hA : 0 < A) (hB : 0 < B) :
    deriv (fun x ↦ A * √x / (1 + B * √x)) x = A / (2 * √x * (1 + B * √x) ^ 2) := by
  have hder : HasDerivAt (fun x ↦ A * √x / (1 + B * √x)) _ x :=
    (((hasDerivAt_id' _).sqrt (by positivity)).const_mul A).fun_div ((((hasDerivAt_id' _).sqrt (by positivity)).const_mul B).const_add 1) (by positivity)
  rw [hder.deriv]
  field_simp
  ring

/-- The combination gM − 2·gH keeps its value when gM is shifted by 2·lam and gH by lam. -/
theorem zinc_hydrogen_combination_invariant_under_convention_shift (lam gM gH : ℝ) (hlam : 0 < lam) (hgM : 0 < gM) (hgH : 0 < gH) :
    gM + 2 * lam - 2 * (gH + lam) = gM - 2 * gH := by
  ring

end ActivityCoefficientsOfAMetalIon
